import Mathlib

/-!
# One-photon exchange between two electrons: Feynman gauge, Coulomb gauge and static approximations

Two free Dirac electrons exchange one photon, conserving energy and momentum (atomic units). The momentum transfer 𝐪 has magnitude q, the energy transfer is ω, and k = |ω|/c is the photon wave number. For electron i, with initial and final spinors u and u′, let sᵢ = u′†u and 𝐯ᵢ = u′†𝛂u (𝛂: Dirac matrices). The ratios

et = k²/q²,
mm = 𝐯₁·𝐯₂/(s₁s₂),
ll = (𝐪·𝐯₁)(𝐪·𝐯₂)/(q²s₁s₂)

are positive reals in the theorems, although mm is generally complex.

The following is taken as given. In units of the instantaneous Coulomb amplitude, the direct amplitude is (1−mm)/(1−et) in the Feynman gauge and 1−(mm−ll)/(1−et) in the Coulomb gauge. The static Coulomb–Gaunt and Coulomb–Breit interactions give 1−mm and 1−mm+ll, respectively. Current conservation gives ll = et.
-/

open Real

namespace OnePhotonExchangeBetweenTwoElectrons

/-- For positive k and q with q² ≠ k², the factor 4π/(q²(q²−k²)) of the Coulomb-gauge kernel equals the difference between the retarded kernel 4π/(q²−k²) and the instantaneous kernel 4π/q², divided by k². -/
theorem coulomb_gauge_factor_partial_fractions (k q : ℝ) (hk : 0 < k) (hq : 0 < q) (hne : q ^ 2 - k ^ 2 ≠ 0)
    (hne1 : q ^ 2 * (q ^ 2 - k ^ 2) ≠ 0) :
    (4 * π / (q ^ 2 - k ^ 2) - 4 * π / q ^ 2) / k ^ 2 = 4 * π / (q ^ 2 * (q ^ 2 - k ^ 2)) := by
  field_simp
  ring

/-- For et ≠ 1, the Feynman-gauge amplitude minus the Coulomb-gauge amplitude is (et−ll)/(1−et), in units of the instantaneous Coulomb amplitude. -/
theorem feynman_minus_coulomb_gauge_amplitude (et mm ll : ℝ) (het : 0 < et) (hmm : 0 < mm) (hll : 0 < ll) (hne : 1 - et ≠ 0) :
    (1 - mm) / (1 - et) - (1 - (mm - ll) / (1 - et)) = (et - ll) / (1 - et) := by
  field_simp
  ring

/-- For et ≠ 1, the relative error of the Coulomb–Gaunt amplitude, defined as one minus its ratio to the nonzero Feynman-gauge amplitude, equals et. -/
theorem coulomb_gaunt_relative_error (et mm : ℝ) (het : 0 < et) (hmm : 0 < mm) (hne : (1 - mm) / (1 - et) ≠ 0)
    (hne1 : 1 - et ≠ 0) :
    1 - (1 - mm) / ((1 - mm) / (1 - et)) = et := by
  grind

/-- With ll set equal to et, and for et ≠ 1 and mm ≠ 1, the relative error of the Coulomb–Breit amplitude, defined as one minus its ratio to the Feynman-gauge amplitude, equals et(et−mm)/(1−mm). -/
theorem coulomb_breit_relative_error (et mm : ℝ) (het : 0 < et) (hmm : 0 < mm) (hne : (1 - mm) / (1 - et) ≠ 0)
    (hne1 : 1 - et ≠ 0) (hne2 : 1 - mm ≠ 0) :
    1 - (1 - mm + et) / ((1 - mm) / (1 - et)) = et * (et - mm) / (1 - mm) := by
  field_simp
  ring

end OnePhotonExchangeBetweenTwoElectrons
